import Mathlib

/-!
# Energy Shifts for Mixing GGA and GGA+U, and the Occupation of One Orbital

In a mixed scheme, oxides of a metal M are computed in GGA+U and the metal itself in GGA. A shift dsym per M atom, fitted to an oxide MₓO_y, is subtracted from GGA+U energies. EU is the GGA+U energy of this oxide per formula unit, EM the GGA energy of the metal per atom, EO the corrected energy of an O₂ molecule, and Hx the measured formation enthalpy of the oxide per formula unit. Another phase has the GGA+U energy ET and n atoms of M per formula unit. A new pseudopotential adds a constant s per M atom to GGA+U energies only.

In a separate one-orbital model, the energy at occupation q is k(q − n0)²/2 + u(q − q²)/2. Here k is the curvature of the GGA part, n0 the occupation at its minimum, and u the effective interaction U − J.
-/

open Real

namespace EnergyShiftsForMixingGgaAnd

/-- With the shift fitted to the oxide MₓO_y, the shifted energy of this same oxide gives back its measured formation enthalpy Hx. -/
theorem shifted_oxide_recovers_measured_enthalpy (x y EU EM EO Hx dsym : ℝ) (hx : 0 < x) (hy : 0 < y)
    (edsym : dsym = (EU - x * EM - y * EO / 2 - Hx) / x) :
    EU - x * dsym - x * EM - y * EO / 2 = Hx := by
  subst edsym
  field_simp
  ring

/-- The stationary occupation (k·n0 − u/2)/(k − u) of the orbital has the derivative k(n0 − 1/2)/(k − u)² with respect to u. -/
theorem deriv_stationary_occupation_wrt_u (k n0 u : ℝ) (hk : 0 < k) (hn0 : 0 < n0) (hu : 0 < u) (hne : k - u ≠ 0)
    (hne1 : (k - u) ^ 2 ≠ 0) :
    deriv (fun u ↦ (k * n0 - u / 2) / (k - u)) u = k * (n0 - 1 / 2) / (k - u) ^ 2 := by
  have hder : HasDerivAt (fun u ↦ (k * n0 - u / 2) / (k - u)) _ u :=
    (((hasDerivAt_id' _).div_const 2).const_sub (k * n0)).fun_div ((hasDerivAt_id' _).const_sub k) hne
  rw [hder.deriv]
  ring

/-- If every GGA+U energy rises by s per M atom and the shift is refitted to the oxide MₓO_y, the shifted energy of the other phase stays the same. -/
theorem refitted_shift_absorbs_constant_per_metal_atom (x y n EU EM EO Hx ET s dsym : ℝ) (hx : 0 < x) (hy : 0 < y) (hn : 0 < n)
    (edsym : dsym = (EU - x * EM - y * EO / 2 - Hx) / x) :
    ET + n * s - n * (EU + x * s - x * EM - y * EO / 2 - Hx) / x = ET - n * dsym := by
  subst edsym
  field_simp
  ring

end EnergyShiftsForMixingGgaAnd
